import Mathlib

/-!
# Escape from a cubic well with Ohmic friction: identities for the bounce

A particle (mass Ms, coordinate qq) escapes from the well V = ½Ms·ws²·qq²(1 − qq/qs) under Ohmic friction from harmonic oscillators. The bounce is its periodic imaginary-time escape path; actions are divided by the period ħβ.

An oscillator has mass mm, frequency w, coupling cc; there rr and qq are oscillator and particle amplitudes at Matsubara frequency nu.

Near the crossover temperature, a is the first-harmonic amplitude about the barrier top. In the quartic term, −cc is V's cubic coefficient, and −L0, L2 are the zeroth and second modes' stability eigenvalues. In the action lowering, cc is the a⁴ coefficient and −L0 the first mode's eigenvalue.

For strong damping, th = tanh b is temperature over crossover temperature, and phi = 2πτ/ħβ at imaginary time τ.

A vortex at position X has pinning force Fs(1 − X²/ls²); the driving current is (1 − es) times critical.
-/

open Real

namespace EscapeFromACubicWellWith

/-- At the barrier position 2qs/3, the cubic potential takes the value (2/27)·Ms·ws²·qs². -/
theorem cubic_potential_barrier_height (Ms ws qs : ℝ) (hMs : 0 < Ms) (hws : 0 < ws) (hqs : 0 < qs) :
    Ms * ws ^ 2 * (2 * qs / 3) ^ 2 * (1 - 2 * qs / 3 / qs) / 2 = 2 * Ms * ws ^ 2 * qs ^ 2 / 27 := by
  field_simp
  ring

/-- For real positive amplitudes, one Matsubara mode's contribution to an oscillator's action equals a square in the shifted amplitude rr − cc·qq/(mm(nu² + w²)) plus the term cc²·nu²·qq²/(2mm·w²(nu² + w²)), which does not contain rr. -/
theorem oscillator_mode_action_complete_square (nu w mm cc qq rr : ℝ) (hnu : 0 < nu) (hw : 0 < w) (hmm : 0 < mm) (hcc : 0 < cc)
    (hqq : 0 < qq) (hrr : 0 < rr) :
    mm * (nu ^ 2 + w ^ 2) * rr ^ 2 / 2 - cc * rr * qq + cc ^ 2 * qq ^ 2 / (2 * mm * w ^ 2) = mm * (nu ^ 2 + w ^ 2) * (rr - cc * qq / (mm * (nu ^ 2 + w ^ 2))) ^ 2 / 2 + cc ^ 2 * nu ^ 2 * qq ^ 2 / (2 * mm * w ^ 2 * (nu ^ 2 + w ^ 2)) := by
  field_simp
  ring

/-- With the constant shift a₀ = −3cc·a²/(2L0) and the second-harmonic amplitude a₂ = 3cc·a²/(2L2), the action terms −½L0·a₀² + ¼L2·a₂² − cc·a²(3a₀/2 + 3a₂/4) add up to the quartic term (9/16)·cc²·(2/L0 − 1/L2)·a⁴. -/
theorem quartic_term_from_driven_modes (cc a L0 L2 : ℝ) (hcc : 0 < cc) (ha : 0 < a) (hL0 : 0 < L0) (hL2 : 0 < L2) :
    (-L0) * ((-3) * cc * a ^ 2 / (2 * L0)) ^ 2 / 2 + L2 * (3 * cc * a ^ 2 / (2 * L2)) ^ 2 / 4 - cc * a ^ 2 * (3 * ((-3) * cc * a ^ 2 / (2 * L0)) / 2 + 3 * (3 * cc * a ^ 2 / (2 * L2)) / 4) = 9 * cc ^ 2 * a ^ 4 * (2 / L0 - 1 / L2) / 16 := by
  field_simp
  ring

/-- At the squared bounce amplitude a² = L0/(8cc), the action relative to the constant path at the barrier top, taken to quartic order as −¼L0·a² + cc·a⁴, equals −L0²/(64cc). -/
theorem action_lowering_at_bounce_amplitude (cc L0 : ℝ) (hcc : 0 < cc) (hL0 : 0 < L0) :
    (-L0) * (L0 / (8 * cc)) / 4 + cc * (L0 / (8 * cc)) ^ 2 = (-L0 ^ 2) / (64 * cc) := by
  field_simp
  ring

/-- With P = sinh b/(cosh b − cos phi) and D = (2/3)·tanh b, the profile x = D·P (the particle's coordinate in units of qs) satisfies −tanh b·D·∂P/∂b + x = (3/2)x². This is the strong-damping bounce equation with the friction term written as a derivative of P with respect to b at fixed phi. -/
theorem overdamped_bounce_profile_identity (b phi : ℝ) (hb : 0 < b) (hne : cosh b - cos phi ≠ 0) :
    (-tanh b) * (2 * tanh b / 3) * deriv (fun b ↦ sinh b / (cosh b - cos phi)) b + 2 * tanh b / 3 * sinh b / (cosh b - cos phi) = 3 / 2 * (2 * tanh b / 3 * sinh b / (cosh b - cos phi)) ^ 2 := by
  have hder : HasDerivAt (fun b ↦ sinh b / (cosh b - cos phi)) _ b :=
    (hasDerivAt_id' _).sinh.fun_div ((hasDerivAt_id' _).cosh.sub_const (cos phi)) hne
  rw [hder.deriv]
  simp only [Real.sinh_eq, Real.cosh_eq, Real.tanh_eq_sinh_div_cosh]
  field_simp
  ring

/-- In units of the constant path's action, the strong-damping bounce action th(3 − th²)/2 differs from 1 by (1 − th)²(2 + th)/2. -/
theorem overdamped_action_gap_factorization (th : ℝ) (hth : 0 < th) :
    1 - th * (3 - th ^ 2) / 2 = (1 - th) ^ 2 * (2 + th) / 2 := by
  ring

/-- In the shifted coordinate qq = X + ls√es, the vortex potential Fs(es·X − X³/(3ls²)) plus the constant (2/3)·Fs·ls·(√es)³ equals (Fs√es/ls)·qq²·(1 − qq/(3ls√es)). This is the cubic well with Ms·ws² = 2Fs√es/ls and qs = 3ls√es. -/
theorem vortex_potential_has_cubic_well_form (qq es ls Fs : ℝ) (hqq : 0 < qq) (hes : 0 < es) (hls : 0 < ls) (hFs : 0 < Fs) :
    Fs * (es * (qq - ls * √es) - (qq - ls * √es) ^ 3 / (3 * ls ^ 2)) + 2 * Fs * ls * (√es) ^ 3 / 3 = Fs * √es / ls * qq ^ 2 * (1 - qq / (3 * ls * √es)) := by
  grind

end EscapeFromACubicWellWith
